import Mathlib

/-!
# Spaces and hole sizes in crossed spacer gratings

Parallel mandrels of width mw repeat with the period 2p. A spacer of width w is formed on both sides of each mandrel, and the mandrels are removed. The spacers are the lines of a grating, and positions are measured perpendicular to them from the centre of one mandrel.

Two such gratings are crossed, and a hole forms wherever a space of one crosses a space of the other. In grating 1 the spaces alternate between the widths s1 + d1 and s1 − d1, in grating 2 between s2 + d2 and s2 − d2. The four resulting classes of holes are equally frequent. The area of a hole is the product of its two space widths divided by the sine of the crossing angle. This sine is the same for all holes and cancels in the relative spread of the area.
-/

open Real

namespace SpacesAndHoleSizesInCrossed

/-- The space between the facing spacers of two neighbouring mandrels, with edges at mw/2 + w and 2p − mw/2 − w, has its centre at p. -/
theorem space_between_mandrels_centred_at_p (p mw w : ℝ) (hp : 0 < p) (hmw : 0 < mw) (hw : 0 < w) :
    (mw / 2 + w + (2 * p - mw / 2 - w)) / 2 = p := by
  ring

/-- The mean of the two space widths, mw and 2p − 2w − mw, is p − w, whatever the mandrel width. -/
theorem mean_space_width_eq_p_sub_spacer_width (p mw w : ℝ) (hp : 0 < p) (hmw : 0 < mw) (hw : 0 < w) :
    (mw + (2 * p - 2 * w - mw)) / 2 = p - w := by
  ring

/-- Over the four classes of holes, the mean square of the hole area divided by the square of the mean area, minus 1, equals (1 + (d1/s1)²)(1 + (d2/s2)²) − 1. -/
theorem relative_variance_of_hole_area (s1 s2 d1 d2 : ℝ) (hs1 : 0 < s1) (hs2 : 0 < s2) (hd1 : 0 < d1) (hd2 : 0 < d2) :
    ((s1 + d1) ^ 2 * (s2 + d2) ^ 2 + (s1 + d1) ^ 2 * (s2 - d2) ^ 2 + (s1 - d1) ^ 2 * (s2 + d2) ^ 2 + (s1 - d1) ^ 2 * (s2 - d2) ^ 2) / (4 * s1 ^ 2 * s2 ^ 2) - 1 = (1 + (d1 / s1) ^ 2) * (1 + (d2 / s2) ^ 2) - 1 := by
  field_simp
  ring

/-- Over the four classes of holes, the sum of the two space widths that meet at a hole has the variance d1² + d2². -/
theorem variance_of_sum_of_space_widths (s1 s2 d1 d2 : ℝ) (hs1 : 0 < s1) (hs2 : 0 < s2) (hd1 : 0 < d1) (hd2 : 0 < d2) :
    ((s1 + d1 + s2 + d2) ^ 2 + (s1 + d1 + s2 - d2) ^ 2 + (s1 - d1 + s2 + d2) ^ 2 + (s1 - d1 + s2 - d2) ^ 2) / 4 - (s1 + s2) ^ 2 = d1 ^ 2 + d2 ^ 2 := by
  ring

end SpacesAndHoleSizesInCrossed
